import Mathlib

/-!
# Loss of contrast and log-slope under uniform flare in lithography

In optical lithography, uniform flare spreads a fraction ff of the light evenly over the exposure field. A flare-free image I with field average dd becomes (1 − ff)·I + ff·dd. Contrast, and log-slope at fixed printed width, are then each multiplied by the factor (1 − ff)·Jm / ((1 − ff)·Jm + ff·dd), which is taken as given here. Jm is the relevant flare-free intensity: the mean of the maximum and minimum intensities for contrast, and the intensity at the line edge for log-slope. The fractional loss is one minus this factor, L = ff·dd / ((1 − ff)·Jm + ff·dd). LL is a prescribed limit on the loss. Jm, dd, LL and ff are positive, except where ff is set to zero, and denominators are assumed nonzero. Physically, ff < 1.
-/

open Real

namespace LossOfContrastAndLogSlope

/-- The fractional loss, one minus the flare factor, equals L₀ / (1 + L₀ − ff), where L₀ = ff·dd/Jm is the flare fraction times the ratio of field average to local intensity. -/
theorem loss_in_terms_of_first_order_estimate (Jm dd ff : ℝ) (hJm : 0 < Jm) (hdd : 0 < dd) (hff : 0 < ff)
    (hne : (1 - ff) * Jm + ff * dd ≠ 0) (hne1 : 1 + ff * dd / Jm - ff ≠ 0) :
    1 - (1 - ff) * Jm / ((1 - ff) * Jm + ff * dd) = ff * dd / Jm / (1 + ff * dd / Jm - ff) := by
  grind

/-- The derivative of the loss with respect to the flare fraction ff is dd·Jm / ((1 − ff)·Jm + ff·dd)². -/
theorem deriv_loss_wrt_flare_fraction (Jm dd ff : ℝ) (hJm : 0 < Jm) (hdd : 0 < dd) (hff : 0 < ff)
    (hne : (1 - ff) * Jm + ff * dd ≠ 0) (hne1 : ((1 - ff) * Jm + ff * dd) ^ 2 ≠ 0) :
    deriv (fun ff ↦ ff * dd / ((1 - ff) * Jm + ff * dd)) ff = dd * Jm / ((1 - ff) * Jm + ff * dd) ^ 2 := by
  have hder : HasDerivAt (fun ff ↦ ff * dd / ((1 - ff) * Jm + ff * dd)) _ ff :=
    ((hasDerivAt_id' _).mul_const dd).fun_div ((((hasDerivAt_id' _).const_sub 1).mul_const Jm).fun_add ((hasDerivAt_id' _).mul_const dd)) hne
  rw [hder.deriv]
  ring

/-- The derivative of the loss with respect to the field-average intensity dd is ff·(1 − ff)·Jm / ((1 − ff)·Jm + ff·dd)². -/
theorem deriv_loss_wrt_field_average (Jm dd ff : ℝ) (hJm : 0 < Jm) (hdd : 0 < dd) (hff : 0 < ff)
    (hne : (1 - ff) * Jm + ff * dd ≠ 0) (hne1 : ((1 - ff) * Jm + ff * dd) ^ 2 ≠ 0) :
    deriv (fun dd ↦ ff * dd / ((1 - ff) * Jm + ff * dd)) dd = ff * (1 - ff) * Jm / ((1 - ff) * Jm + ff * dd) ^ 2 := by
  have hder : HasDerivAt (fun dd ↦ ff * dd / ((1 - ff) * Jm + ff * dd)) _ dd :=
    ((hasDerivAt_id' _).const_mul ff).fun_div (((hasDerivAt_id' _).const_mul ff).const_add ((1 - ff) * Jm)) hne
  rw [hder.deriv]
  ring

/-- The derivative of the loss with respect to the local flare-free intensity Jm is −ff·(1 − ff)·dd / ((1 − ff)·Jm + ff·dd)². -/
theorem deriv_loss_wrt_local_intensity (Jm dd ff : ℝ) (hJm : 0 < Jm) (hdd : 0 < dd) (hff : 0 < ff)
    (hne : (1 - ff) * Jm + ff * dd ≠ 0) (hne1 : ((1 - ff) * Jm + ff * dd) ^ 2 ≠ 0) :
    deriv (fun Jm ↦ ff * dd / ((1 - ff) * Jm + ff * dd)) Jm = (-ff) * (1 - ff) * dd / ((1 - ff) * Jm + ff * dd) ^ 2 := by
  have hder : HasDerivAt (fun Jm ↦ ff * dd / ((1 - ff) * Jm + ff * dd)) _ Jm :=
    (hasDerivAt_const _ (ff * dd)).fun_div (((hasDerivAt_id' _).const_mul (1 - ff)).add_const (ff * dd)) hne
  rw [hder.deriv]
  ring

/-- At zero flare, the derivative of the loss with respect to the flare fraction is dd/Jm, the ratio of field average to local intensity. -/
theorem loss_slope_at_zero_flare (Jm dd : ℝ) (hJm : 0 < Jm) (hdd : 0 < dd) (hne : (1 - 0) * Jm + 0 * dd ≠ 0) :
    deriv (fun ff ↦ ff * dd / ((1 - ff) * Jm + ff * dd)) 0 = dd / Jm := by
  have hder : HasDerivAt (fun ff ↦ ff * dd / ((1 - ff) * Jm + ff * dd)) _ 0 :=
    ((hasDerivAt_id' _).mul_const dd).fun_div ((((hasDerivAt_id' _).const_sub 1).mul_const Jm).fun_add ((hasDerivAt_id' _).mul_const dd)) (by positivity)
  rw [hder.deriv]
  field_simp
  ring

/-- At the flare fraction LL·Jm / (LL·Jm + (1 − LL)·dd), the loss equals the prescribed limit LL. -/
theorem loss_equals_limit_at_flare_limit (Jm dd LL : ℝ) (hJm : 0 < Jm) (hdd : 0 < dd) (hLL : 0 < LL)
    (hne : (1 - LL * Jm / (LL * Jm + (1 - LL) * dd)) * Jm + LL * Jm / (LL * Jm + (1 - LL) * dd) * dd ≠ 0)
    (hne1 : LL * Jm + (1 - LL) * dd ≠ 0) :
    LL * Jm / (LL * Jm + (1 - LL) * dd) * dd / ((1 - LL * Jm / (LL * Jm + (1 - LL) * dd)) * Jm + LL * Jm / (LL * Jm + (1 - LL) * dd) * dd) = LL := by
  grind

end LossOfContrastAndLogSlope
